import Mathlib

/-!
# Donor contribution to the stored charge in a quasi-saturated npn collector

A lightly doped npn collector with ionised donor density ns = N_D carries an electron current density of magnitude js. Assume steady state, quasi-neutrality, constant mobility, non-degenerate carriers, no recombination and no hole current. With hole density p and thermal voltage V_T, the electron density is n = p + ns and the field is E = (V_T/p) dp/dx. The elementary charge is qs and the electron diffusion coefficient is ds. Electron drift plus diffusion current, divided by qs·ds, is then (n/p) dp/dx + dn/dx.

The first theorem uses a trial hole density ptest = a·exp(−x) + b, with dimensionless position x and constants a, b. In the second, ws is the width of the injected region in the two-region model, Q₀ = js·ws²/(4·ds) is the stored hole charge per area with donors ignored there, and w_D = 2·qs·ds·ns/js is the donor length. All variables are positive.
-/

open Real

namespace DonorContributionToTheStoredCharge

/-- For the trial hole density p = a·exp(−x) + b and electron density n = p + N_D, the drift term (n/p) dp/dx and the diffusion term dn/dx add up to (2 + N_D/p) dp/dx. -/
theorem drift_plus_diffusion_for_exponential_trial_profile (x a b ns ptest : ℝ) (hx : 0 < x) (ha : 0 < a) (hb : 0 < b) (hns : 0 < ns)
    (eptest : ptest = a * exp (-x) + b) :
    (ptest + ns) * deriv (fun x ↦ a * exp (-x) + b) x / ptest + deriv (fun x ↦ a * exp (-x) + b + ns) x = (2 + ns / ptest) * deriv (fun x ↦ a * exp (-x) + b) x := by
  subst eptest
  have hder1 : HasDerivAt (fun x ↦ a * exp (-x) + b) _ x :=
    ((hasDerivAt_id' _).fun_neg.exp.const_mul a).add_const b
  have hder2 : HasDerivAt (fun x ↦ a * exp (-x) + b + ns) _ x :=
    (((hasDerivAt_id' _).fun_neg.exp.const_mul a).add_const b).add_const ns
  rw [hder1.deriv, hder2.deriv]
  field_simp
  ring

/-- The high-injection charge Q₀, multiplied by the ratio of the donor length w_D to the injected width ws, equals qs·ns·ws/2, half the donor charge per area in a layer of width ws. -/
theorem donor_correction_to_stored_charge (ns js ws ds qs : ℝ) (hns : 0 < ns) (hjs : 0 < js) (hws : 0 < ws) (hds : 0 < ds)
    (hqs : 0 < qs) :
    js * ws ^ 2 / (4 * ds) * (2 * qs * ds * ns / js) / ws = qs * ns * ws / 2 := by
  field_simp
  ring

end DonorContributionToTheStoredCharge
